import Mathlib

/-!
# Two-band tunnelling barrier: edge slopes and branch-point energy

An electron tunnels through an oxide film with a conduction and a valence band. The two-band Hamiltonian has the diagonal elements As·k² and −G + As·k² and the off-diagonal element P·k, where k is the wave number along the film normal. G is the band gap, As the common coefficient of k², and Ps2 the squared coupling P². Mc and Mv are the positive electron and hole masses at the band edges, and H1 is the reduced Planck constant ħ. The masses fix As = ħ²/4·(1/Mc − 1/Mv) and P² = ħ²G/4·(1/Mc + 1/Mv). The energy w is counted from the conduction-band edge, so the valence-band edge lies at −G. In the gap k = iκ, with decay constant κ. Dropping As·k² while keeping this P² gives the simplified formula κ² = −w(w + G)/P², whose slopes are taken below.
-/

open Real

namespace TwoBandTunnellingBarrierEdgeSlopes

/-- In the simplified formula without the As·k² term, the derivative of the squared decay constant with respect to energy at the conduction-band edge is −4·Mc·Mv/((Mc + Mv)·ħ²). -/
theorem simplified_decay_sq_slope_at_conduction_edge (Mc Mv G H1 : ℝ) (hMc : 0 < Mc) (hMv : 0 < Mv) (hG : 0 < G) (hH1 : 0 < H1) :
    deriv (fun w ↦ (-w) * (w + G) / (H1 ^ 2 * G / 4 * (1 / Mc + 1 / Mv))) 0 = (-4) * Mc * Mv / (Mc + Mv) / H1 ^ 2 := by
  have hder : HasDerivAt (fun w ↦ (-w) * (w + G) / (H1 ^ 2 * G / 4 * (1 / Mc + 1 / Mv))) _ 0 :=
    ((hasDerivAt_id' _).fun_neg.fun_mul ((hasDerivAt_id' _).add_const G)).div_const (H1 ^ 2 * G / 4 * (1 / Mc + 1 / Mv))
  rw [hder.deriv]
  field_simp
  ring

/-- In the simplified formula without the As·k² term, the derivative of the squared decay constant with respect to energy at the valence-band edge is 4·Mc·Mv/((Mc + Mv)·ħ²). -/
theorem simplified_decay_sq_slope_at_valence_edge (Mc Mv G H1 : ℝ) (hMc : 0 < Mc) (hMv : 0 < Mv) (hG : 0 < G) (hH1 : 0 < H1) :
    deriv (fun w ↦ (-w) * (w + G) / (H1 ^ 2 * G / 4 * (1 / Mc + 1 / Mv))) (-G) = 4 * Mc * Mv / (Mc + Mv) / H1 ^ 2 := by
  have hder : HasDerivAt (fun w ↦ (-w) * (w + G) / (H1 ^ 2 * G / 4 * (1 / Mc + 1 / Mv))) _ (-G) :=
    ((hasDerivAt_id' _).fun_neg.fun_mul ((hasDerivAt_id' _).add_const G)).div_const (H1 ^ 2 * G / 4 * (1 / Mc + 1 / Mv))
  rw [hder.deriv]
  field_simp
  ring

/-- With As and P² fixed by the band-edge masses, the expression −G/2 − As·G²/(4·P²) for the branch-point energy equals −G/2 − (G/4)·(Mv − Mc)/(Mv + Mc). -/
theorem branch_point_energy_in_terms_of_masses (Mc Mv G H1 As Ps2 : ℝ) (hMc : 0 < Mc) (hMv : 0 < Mv) (hG : 0 < G) (hH1 : 0 < H1)
    (eAs : As = H1 ^ 2 / 4 * (1 / Mc - 1 / Mv))
    (ePs2 : Ps2 = H1 ^ 2 * G / 4 * (1 / Mc + 1 / Mv)) :
    (-G) / 2 - As * G ^ 2 / (4 * Ps2) = (-G) / 2 - G / 4 * (Mv - Mc) / (Mv + Mc) := by
  subst ePs2 eAs
  field_simp

end TwoBandTunnellingBarrierEdgeSlopes
